import Mathlib

/-!
# Wall coverage from wafer to wafer in an etch stopped at an end point

Each wafer is etched until its layer clears, then the chamber is cleaned for a fixed time. The wall fraction q carrying deposit relaxes exponentially towards qₑ during etching (time constant τₑ) and towards another value during cleaning. The etch rate is proportional to 1/K(q), where the chlorine loss rate K is linear in q with slope K′. A wafer starts at coverage qₙ, whose settled value is q*.

In the first theorem, y = t/τₑ is the scaled etch time, A = K(qₑ) and B = K′(qₙ − qₑ).

In the second, al and be are the exponential decay factors of the settled etch and the clean, us = q* − qₑ, de = qₙ − q*, and mm = (1 − al)K′/K(q*). Equal layer thicknesses give the actual etch the decay factor al/(1 + mm·de), taken here as a premise.
-/

open Real

namespace WallCoverageFromWaferToWafer

/-- For positive y, A and B, the derivative of ln(A·exp(y) + B)/A with respect to y is 1/(A + B·exp(−y)), the reciprocal of the chlorine loss rate during the etch. -/
theorem end_point_integrand_is_logarithmic_derivative (y A B : ℝ) (hy : 0 < y) (hA : 0 < A) (hB : 0 < B) :
    deriv (fun y ↦ log (A * exp y + B) / A) y = 1 / (A + B * exp (-y)) := by
  have hder : HasDerivAt (fun y ↦ log (A * exp y + B) / A) _ y :=
    ((((hasDerivAt_id' _).exp.const_mul A).add_const B).log (by positivity)).div_const A
  rw [hder.deriv]
  simp only [Real.exp_add, Real.exp_sub, Real.exp_neg]
  field_simp

/-- For positive al, be, us, mm and de, the coverage deviation after one more etch and clean, written as the actual cycle minus the settled one, equals λ·de/(1 + mm·de) with λ = al·be·(1 − mm·us). -/
theorem next_coverage_deviation_as_fraction_of_current_deviation (al be us mm de : ℝ) (hal : 0 < al) (hbe : 0 < be) (hus : 0 < us) (hmm : 0 < mm)
    (hde : 0 < de) :
    be * (al / (1 + mm * de) * (us + de) - al * us) = al * be * (1 - mm * us) * de / (1 + mm * de) := by
  field_simp
  ring

end WallCoverageFromWaferToWafer
